import Mathlib

/-!
# Current balance of a pseudo-NMOS gate with the load in triode

A pseudo-NMOS gate has a p-channel load (source at the supply V_DD, gate grounded) and an n-channel driver (source grounded, gate at V_DD). With constant mobility and thresholds, a channel with gain factor k carries the current (k/2)(u_S²−u_D²), where u_S and u_D are its source and drain overdrives. Let V be the output voltage, V_Tn and −θ the driver and load thresholds, a = V_DD−V_Tn, b = V_DD−θ, and r = k_n/k_p the driver-to-load gain ratio. For θ<V<a both transistors are in triode, and the net current drawn from the output is (k_p/2)F, with F = r[a²−(a−V)²]−b²+(V−θ)².

In the theorems, vs and x denote V, ts is θ, Bs is b, and rr is r. The symbol As is a in the derivative with respect to V, but V_DD in the derivative with respect to θ.
-/

open Real

namespace CurrentBalanceOfAPseudoNmos

/-- The load's triode current per gain factor, b·V_SD − V_SD²/2 with source-drain voltage V_SD = b + θ − V, equals half the difference of its squared source and drain overdrives, [b² − (V − θ)²]/2. -/
theorem load_triode_square_law_eq_half_difference_of_squared_overdrives (Bs ts vs : ℝ) (hBs : 0 < Bs) (hts : 0 < ts) (hvs : 0 < vs) :
    Bs * (Bs + ts - vs) - (Bs + ts - vs) ^ 2 / 2 = (Bs ^ 2 - (vs - ts) ^ 2) / 2 := by
  ring

/-- The expression F for both transistors in triode has the derivative 2r(a − V) + 2(V − θ) with respect to the output voltage V. -/
theorem triode_current_balance_deriv_output_voltage (x As Bs rr ts : ℝ) (hx : 0 < x) (hAs : 0 < As) (hBs : 0 < Bs) (hrr : 0 < rr)
    (hts : 0 < ts) :
    deriv (fun x ↦ rr * (As ^ 2 - (As - x) ^ 2) - Bs ^ 2 + (x - ts) ^ 2) x = 2 * rr * (As - x) + 2 * (x - ts) := by
  have hder : HasDerivAt (fun x ↦ rr * (As ^ 2 - (As - x) ^ 2) - Bs ^ 2 + (x - ts) ^ 2) _ x :=
    ((((((hasDerivAt_id' _).const_sub As).fun_pow 2).const_sub (As ^ 2)).const_mul rr).sub_const (Bs ^ 2)).fun_add (((hasDerivAt_id' _).sub_const ts).fun_pow 2)
  rw [hder.deriv]
  ring

/-- At fixed supply and output voltage, the triode load's contribution to F, −(V_DD − θ)² + (V − θ)², has the derivative 2[(V_DD − θ) − (V − θ)] with respect to the threshold magnitude θ. Here As stands for V_DD. -/
theorem triode_load_terms_deriv_threshold_magnitude (x As ts : ℝ) (hx : 0 < x) (hAs : 0 < As) (hts : 0 < ts) :
    deriv (fun ts ↦ (-(As - ts) ^ 2) + (x - ts) ^ 2) ts = 2 * (As - ts - (x - ts)) := by
  have hder : HasDerivAt (fun ts ↦ (-(As - ts) ^ 2) + (x - ts) ^ 2) _ ts :=
    (((hasDerivAt_id' _).const_sub As).fun_pow 2).fun_neg.fun_add (((hasDerivAt_id' _).const_sub x).fun_pow 2)
  rw [hder.deriv]
  ring

end CurrentBalanceOfAPseudoNmos
